import Mathlib

/-!
# Transconductance and growth of the voltage difference in a bitline latch

Two identical cross-coupled n-channel transistors discharge two bitlines of unequal constant capacitance, with a constant total current. Each drain current depends only on the gate-source voltage, and the transconductance is its derivative with respect to that voltage.

In the square law, w is the overdrive (gate-source voltage minus the constant threshold voltage) and b the gain factor, so the drain current is b·w²/2. In weak inversion, u is the gate-source voltage, n the slope factor and phi the thermal voltage kT/q; the drain current, divided by its constant prefactor, is exp(u/(n·phi)).

For the voltage difference between the bitlines, linearised for small values, t is the time since the discharge began, v0 the initial difference, vs the balance value at which the difference stays constant, and tau the time constant with which the deviation from vs grows.
-/

open Real

namespace TransconductanceAndGrowthOfTheVoltage

/-- For a square-law transistor, the drain current divided by the transconductance is half the overdrive. -/
theorem square_law_current_over_transconductance (w b : ℝ) (hw : 0 < w) (hb : 0 < b) (hne : deriv (fun w ↦ b * w ^ 2 / 2) w ≠ 0) :
    b * w ^ 2 / 2 / deriv (fun w ↦ b * w ^ 2 / 2) w = w / 2 := by
  have hder : HasDerivAt (fun w ↦ b * w ^ 2 / 2) _ w :=
    (((hasDerivAt_id' _).fun_pow 2).const_mul b).div_const 2
  rw [hder.deriv]
  field_simp
  ring

/-- For a transistor in weak inversion, the drain current divided by the transconductance is the slope factor times the thermal voltage. -/
theorem weak_inversion_current_over_transconductance (n phi u : ℝ) (hn : 0 < n) (hphi : 0 < phi) (hu : 0 < u)
    (hne : deriv (fun u ↦ exp (u / (n * phi))) u ≠ 0) :
    exp (u / (n * phi)) / deriv (fun u ↦ exp (u / (n * phi))) u = n * phi := by
  have hder : HasDerivAt (fun u ↦ exp (u / (n * phi))) _ u :=
    ((hasDerivAt_id' _).div_const (n * phi)).exp
  rw [hder.deriv]
  field_simp

/-- For positive v0 and vs, the bitline difference vs + (v0 − vs)·exp(t/tau) changes in time at a rate equal to its deviation from the balance value divided by the time constant. -/
theorem deriv_bitline_difference_eq_deviation_div_tau (t tau vs v0 : ℝ) (ht : 0 < t) (htau : 0 < tau) (hvs : 0 < vs) (hv0 : 0 < v0) :
    deriv (fun t ↦ vs + (v0 - vs) * exp (t / tau)) t = (v0 - vs) * exp (t / tau) / tau := by
  have hder : HasDerivAt (fun t ↦ vs + (v0 - vs) * exp (t / tau)) _ t :=
    (((hasDerivAt_id' _).div_const tau).exp.const_mul (v0 - vs)).const_add vs
  rw [hder.deriv]
  ring

end TransconductanceAndGrowthOfTheVoltage
